import Mathlib

/-!
# Aluminium fraction of AlGaN grown with gallium loss: sensitivity to the arrival rates and the removal coefficient

An AlGaN film grows in steady state with aluminium fraction X. The surface has the composition of the film, nitrogen supply matches the metal that stays, and no droplets form. Aluminium atoms arrive at rate A and all stay. Gallium atoms arrive at rate B and leave at rate D(1 − X), where D is the gallium removal coefficient. A, B and D are positive, in s⁻¹, with rates counted per metal site.

The aluminium balance X·[A + B − D(1 − X)] = A gives the quadratic D·X² + (A + B − D)·X − A = 0. Rt = √((A + B − D)² + 4AD) is the square root of its discriminant, and X = (D − A − B + Rt)/(2D) is its root between 0 and 1. The derivatives are those of this expression for X.
-/

open Real

namespace AluminiumFractionOfAlganGrownWith

/-- The discriminant Rt² of the aluminium balance, written as a completed square in the removal coefficient D, equals (D − (B − A))² + 4AB. -/
theorem discriminant_as_completed_square_in_removal_coefficient (A B D Rt : ℝ) (hA : 0 < A) (hB : 0 < B) (hD : 0 < D)
    (eRt : Rt = √((A + B - D) ^ 2 + 4 * A * D)) :
    Rt ^ 2 = (D - (B - A)) ^ 2 + 4 * A * B := by
  subst eRt
  rw [Real.sq_sqrt (by positivity)]
  ring

/-- The discriminant Rt² of the aluminium balance, written as a completed square in the gallium arrival rate B, equals (B − (D − A))² + 4AD. -/
theorem discriminant_as_completed_square_in_gallium_arrival_rate (A B D Rt : ℝ) (hA : 0 < A) (hB : 0 < B) (hD : 0 < D)
    (eRt : Rt = √((A + B - D) ^ 2 + 4 * A * D)) :
    Rt ^ 2 = (B - (D - A)) ^ 2 + 4 * A * D := by
  subst eRt
  rw [Real.sq_sqrt (by positivity)]
  ring

/-- At fixed B and D, the derivative of the aluminium fraction X with respect to the aluminium arrival rate A is (1 − X)/Rt. -/
theorem deriv_aluminium_fraction_wrt_aluminium_arrival_rate (A B D Rt X : ℝ) (hA : 0 < A) (hB : 0 < B) (hD : 0 < D) (hne : Rt ≠ 0)
    (eRt : Rt = √((A + B - D) ^ 2 + 4 * A * D)) (eX : X = (D - A - B + Rt) / (2 * D)) :
    deriv (fun A ↦ (D - A - B + √((A + B - D) ^ 2 + 4 * A * D)) / (2 * D)) A = (1 - X) / Rt := by
  subst eX eRt
  have hder : HasDerivAt (fun A ↦ (D - A - B + √((A + B - D) ^ 2 + 4 * A * D)) / (2 * D)) _ A :=
    ((((hasDerivAt_id' _).const_sub D).sub_const B).fun_add ((((((hasDerivAt_id' _).add_const B).sub_const D).fun_pow 2).fun_add (((hasDerivAt_id' _).const_mul 4).mul_const D)).sqrt (by positivity))).div_const (2 * D)
  rw [hder.deriv]
  field_simp
  ring

/-- At fixed A and D, the derivative of the aluminium fraction X with respect to the gallium arrival rate B is −X/Rt. -/
theorem deriv_aluminium_fraction_wrt_gallium_arrival_rate (A B D Rt X : ℝ) (hA : 0 < A) (hB : 0 < B) (hD : 0 < D) (hne : Rt ≠ 0)
    (eRt : Rt = √((A + B - D) ^ 2 + 4 * A * D)) (eX : X = (D - A - B + Rt) / (2 * D)) :
    deriv (fun B ↦ (D - A - B + √((A + B - D) ^ 2 + 4 * A * D)) / (2 * D)) B = (-X) / Rt := by
  subst eX eRt
  have hder : HasDerivAt (fun B ↦ (D - A - B + √((A + B - D) ^ 2 + 4 * A * D)) / (2 * D)) _ B :=
    (((hasDerivAt_id' _).const_sub (D - A)).fun_add ((((((hasDerivAt_id' _).const_add A).sub_const D).fun_pow 2).add_const (4 * A * D)).sqrt (by positivity))).div_const (2 * D)
  rw [hder.deriv]
  field_simp
  ring

/-- At fixed arrival rates A and B, the derivative of the aluminium fraction X with respect to the gallium removal coefficient D is X(1 − X)/Rt. -/
theorem deriv_aluminium_fraction_wrt_removal_coefficient (A B D Rt X : ℝ) (hA : 0 < A) (hB : 0 < B) (hD : 0 < D) (hne : Rt ≠ 0)
    (eRt : Rt = √((A + B - D) ^ 2 + 4 * A * D)) (eX : X = (D - A - B + Rt) / (2 * D)) :
    deriv (fun D ↦ (D - A - B + √((A + B - D) ^ 2 + 4 * A * D)) / (2 * D)) D = X * (1 - X) / Rt := by
  subst eX eRt
  have hder : HasDerivAt (fun D ↦ (D - A - B + √((A + B - D) ^ 2 + 4 * A * D)) / (2 * D)) _ D :=
    ((((hasDerivAt_id' _).sub_const A).sub_const B).fun_add (((((hasDerivAt_id' _).const_sub (A + B)).fun_pow 2).fun_add ((hasDerivAt_id' _).const_mul (4 * A))).sqrt (by positivity))).fun_div ((hasDerivAt_id' _).const_mul 2) (by positivity)
  rw [hder.deriv]
  grind

end AluminiumFractionOfAlganGrownWith
